import Mathlib

/-!
# Exchange of same-spin electrons: pair density in a box and a Bessel identity for the electron gas

Same-spin electrons occupy orthonormal orbitals in a single Slater determinant, with density matrix ρ and density n.

In the first theorem, two electrons in a one-dimensional box of unit length occupy ψ₁(x) = √2 sin(πx) and ψ₂(x) = √2 sin(2πx). Here x and y are positions, f1 = ψ₁(x), f1y = ψ₁(y), f2 = ψ₂(x) and f2y = ψ₂(y). Thus ρ(x,y) = f1·f1y + f2·f2y and n(x) = f1² + f2².

The second theorem concerns the uniform electron gas at zero temperature. There x is dimensionless: the Fermi wavenumber times the distance from an electron. The spherical Bessel functions are j₀(x) = sin x/x and j₁(x) = sin x/x² − cos x/x, and j1x is j₁(x). The exchange energy per electron is proportional to the integral of j₁(x)²/x over x > 0.
-/

open Real

namespace ExchangeOfSameSpinElectronsPair

/-- For two same-spin electrons in the two lowest box orbitals, the density of ordered pairs, (ψ₁(x)ψ₂(y) − ψ₂(x)ψ₁(y))², equals n(x)n(y) − ρ(x,y)². -/
theorem box_pair_density_eq_density_product_sub_density_matrix_sq (x y f1 f1y f2 f2y : ℝ) (hx : 0 < x) (hy : 0 < y) (ef1 : f1 = √2 * sin (π * x))
    (ef1y : f1y = √2 * sin (π * y)) (ef2 : f2 = √2 * sin (2 * π * x))
    (ef2y : f2y = √2 * sin (2 * π * y)) :
    (f1 * f2y - f2 * f1y) ^ 2 = (f1 ^ 2 + f2 ^ 2) * (f1y ^ 2 + f2y ^ 2) - (f1 * f1y + f2 * f2y) ^ 2 := by
  subst ef2y ef2 ef1y ef1
  ring

/-- For x > 0, the derivative of j₀(x)² + j₁(x)² with respect to x is −4 j₁(x)²/x. -/
theorem deriv_j0_sq_add_j1_sq_eq_neg_four_j1_sq_div_x (x j1x : ℝ) (hx : 0 < x) (ej1x : j1x = sin x / x ^ 2 - cos x / x) :
    deriv (fun x ↦ (sin x / x) ^ 2 + (sin x / x ^ 2 - cos x / x) ^ 2) x = (-4) * j1x ^ 2 / x := by
  subst ej1x
  have hder : HasDerivAt (fun x ↦ (sin x / x) ^ 2 + (sin x / x ^ 2 - cos x / x) ^ 2) _ x :=
    (((hasDerivAt_id' _).sin.fun_div (hasDerivAt_id' _) (by positivity)).fun_pow 2).fun_add ((((hasDerivAt_id' _).sin.fun_div ((hasDerivAt_id' _).fun_pow 2) (by positivity)).fun_sub ((hasDerivAt_id' _).cos.fun_div (hasDerivAt_id' _) (by positivity))).fun_pow 2)
  rw [hder.deriv]
  grind

end ExchangeOfSameSpinElectronsPair
